import Mathlib

/-!
# Disorder-averaged pair kernel of a dirty superconductor

Electrons in an isotropic parabolic band, paired by a contact attraction, scatter elastically from weak non-magnetic disorder. Here hb is ħ, mm the band mass, v the Fermi velocity, ts the scattering time, om a positive Matsubara angular frequency, and Nz the density of states per spin and volume, mm·k_F/(2π²hb²), with k_F = mm·v/hb. The squared covariant wave vector of a pair has eigenvalue q².

At distance R the averaged Green function has a prefactor of magnitude mm/(2π·hb²·R). The product of two such functions at ±om is the bare pair kernel K⁰ of the linearised gap equation. For a slowly varying pair potential, 1/K⁰ = hb·(a + v²q²/(3a))/(2π·Nz) to first order in q², where a = 2·om + 1/ts. Summing shared scattering events (the ladder series) gives 1/K = 1/K⁰ − w, with disorder strength w = hb/(2π·Nz·ts). These expressions are premises; the theorems are algebraic steps with all variables positive.
-/

open Real

namespace DisorderAveragedPairKernelOfA

/-- The square of the Green function coefficient mm/(2π·hb²) equals the density of states mm·k_F/(2π²hb²), with k_F = mm·v/hb, divided by 2·hb·v. -/
theorem green_prefactor_squared_eq_density_of_states_form (v hb mm : ℝ) (hv : 0 < v) (hhb : 0 < hb) (hmm : 0 < mm) :
    (mm / (2 * π * hb ^ 2)) ^ 2 = mm * (mm * v / hb) / (2 * π ^ 2 * hb ^ 2) / (2 * hb * v) := by
  field_simp

/-- In units of hb/(2π·Nz), the inverse bare kernel a + v²q²/(3a) minus the disorder term 1/ts equals 2·om + D·q²/(1 + 2·om·ts). Here a = 2·om + 1/ts, and D = v²·ts/3 is the diffusion constant. -/
theorem inverse_pair_kernel_takes_diffusion_form (v q om ts : ℝ) (hv : 0 < v) (hq : 0 < q) (hom : 0 < om) (hts : 0 < ts) :
    2 * om + 1 / ts + v ^ 2 * q ^ 2 / (3 * (2 * om + 1 / ts)) - 1 / ts = 2 * om + v ^ 2 * ts / 3 * q ^ 2 / (1 + 2 * om * ts) := by
  field_simp
  ring

/-- For a uniform pair potential in zero field (q = 0), the ladder-summed kernel 1/(1/K⁰ − w), with its denominator assumed nonzero, equals π·Nz/(hb·om), which does not contain the scattering time. -/
theorem uniform_pair_kernel_independent_of_scattering_time (om ts hb Nz : ℝ) (hom : 0 < om) (hts : 0 < ts) (hhb : 0 < hb) (hNz : 0 < Nz)
    (hne : hb * (2 * om + 1 / ts) / (2 * π * Nz) - hb / (2 * π * Nz * ts) ≠ 0) :
    1 / (hb * (2 * om + 1 / ts) / (2 * π * Nz) - hb / (2 * π * Nz * ts)) = π * Nz / (hb * om) := by
  field_simp
  ring

end DisorderAveragedPairKernelOfA
